import Mathlib

/-!
# Temperature dependence of the threading density in a graded SiGe buffer

In a graded SiGe buffer, mobile threading dislocations glide and relieve mismatch as fast as grading adds it. Their density is 2·g·R/(b·v), with g the mismatch increase per thickness and b the in-plane edge component of the Burgers vector perpendicular to the misfit line. With w = 1/kT and s the driving strain divided by a fixed reference strain, the premises are:

growth rate R = r0·exp(−eg·w)
glide speed v = vg·s^mg·exp(−u·w)
thread creation per area and time ns·s^pn·exp(−q·w)
pair annihilation per area and time ca·(density)²·v, with ca a capture length

Where the strain is free to settle, creation balances annihilation. The ratio mg/pn is lam. The apparent energy is the derivative of the logarithm of the density with respect to w at fixed g.
-/

open Real

namespace TemperatureDependenceOfTheThreadingDensity

/-- With the driving strain held at the reference strain, the apparent energy of the threading density is the activation energy of glide minus that of growth. -/
theorem apparent_energy_at_fixed_strain (g r0 b vg w u eg : ℝ) (hg : 0 < g) (hr0 : 0 < r0) (hb : 0 < b) (hvg : 0 < vg)
    (hw : 0 < w) (hu : 0 < u) (heg : 0 < eg) :
    deriv (fun w ↦ log (2 * g * (r0 * exp ((-eg) * w)) / (b * vg * exp ((-u) * w)))) w = u - eg := by
  have hder : HasDerivAt (fun w ↦ log (2 * g * (r0 * exp ((-eg) * w)) / (b * vg * exp ((-u) * w)))) _ w :=
    (((((hasDerivAt_id' _).const_mul (-eg)).exp.const_mul r0).const_mul (2 * g)).fun_div (((hasDerivAt_id' _).const_mul (-u)).exp.const_mul (b * vg)) (by positivity)).log (by positivity)
  rw [hder.deriv]
  field_simp
  ring

/-- With the logarithm of the strain set by the balance of thread creation and annihilation, the apparent energy is u − eg minus the correction λ/(1 + λ)·(u + q − 2·eg), where λ = mg/pn. -/
theorem apparent_energy_with_settling_strain (g r0 b vg ns ca w u q eg mg pn : ℝ) (hg : 0 < g) (hr0 : 0 < r0) (hb : 0 < b)
    (hvg : 0 < vg) (hns : 0 < ns) (hca : 0 < ca) (hw : 0 < w) (hu : 0 < u) (hq : 0 < q)
    (heg : 0 < eg) (hmg : 0 < mg) (hpn : 0 < pn) :
    deriv (fun w ↦ log (2 * g * r0 / (b * vg)) + (u - eg) * w - mg * ((log (4 * ca * g ^ 2 * r0 ^ 2 / (b ^ 2 * vg * ns)) + (u + q - 2 * eg) * w) / (pn + mg))) w = u - eg - mg / pn / (1 + mg / pn) * (u + q - 2 * eg) := by
  have hder : HasDerivAt (fun w ↦ log (2 * g * r0 / (b * vg)) + (u - eg) * w - mg * ((log (4 * ca * g ^ 2 * r0 ^ 2 / (b ^ 2 * vg * ns)) + (u + q - 2 * eg) * w) / (pn + mg))) _ w :=
    (((hasDerivAt_id' _).const_mul (u - eg)).const_add (log (2 * g * r0 / (b * vg)))).fun_sub (((((hasDerivAt_id' _).const_mul (u + q - 2 * eg)).const_add (log (4 * ca * g ^ 2 * r0 ^ 2 / (b ^ 2 * vg * ns)))).div_const (pn + mg)).const_mul mg)
  rw [hder.deriv]
  field_simp

/-- The apparent energy with settling strain equals u − eg − lam·(q − eg), divided by 1 + lam. -/
theorem apparent_energy_as_single_fraction (u q eg lam : ℝ) (hu : 0 < u) (hq : 0 < q) (heg : 0 < eg) (hlam : 0 < lam) :
    u - eg - lam / (1 + lam) * (u + q - 2 * eg) = (u - eg - lam * (q - eg)) / (1 + lam) := by
  field_simp
  ring

/-- The derivative of the apparent energy with settling strain with respect to the activation energy of growth, eg, is −(1 − lam)/(1 + lam). -/
theorem deriv_apparent_energy_wrt_growth_energy (u q eg lam : ℝ) (hu : 0 < u) (hq : 0 < q) (heg : 0 < eg) (hlam : 0 < lam) :
    deriv (fun eg ↦ u - eg - lam / (1 + lam) * (u + q - 2 * eg)) eg = (-(1 - lam)) / (1 + lam) := by
  have hder : HasDerivAt (fun eg ↦ u - eg - lam / (1 + lam) * (u + q - 2 * eg)) _ eg :=
    ((hasDerivAt_id' _).const_sub u).fun_sub ((((hasDerivAt_id' _).const_mul 2).const_sub (u + q)).const_mul (lam / (1 + lam)))
  rw [hder.deriv]
  field_simp
  ring

/-- The factor lam/(1 + lam) in the correction equals (1 − n)/2, where n = (1 − lam)/(1 + lam) is the exponent with which the density follows the growth rate at fixed temperature and grading. -/
theorem correction_factor_eq_half_one_sub_n (lam : ℝ) (hlam : 0 < lam) :
    lam / (1 + lam) = (1 - (1 - lam) / (1 + lam)) / 2 := by
  field_simp
  ring

end TemperatureDependenceOfTheThreadingDensity
